import Mathlib

/-!
# Difference between the interacting and Kohn–Sham currents in a two-electron quantum dot

Two electrons in the singlet ground state of a harmonic dot (frequencies ω_a, interaction −mκ|r₁−r₂|²/4) are perturbed by mλxy from t = 0. Put ω_a⁺ = ω_a, ω_a⁻ = √(ω_a²−κ), Ω± = ω_x^±+ω_y^±. Sa and Sb denote sin(Ω₊t)/Ω₊ and sin(Ω₋t)/Ω₋; A1 and A2 denote ω_a⁻/(ω_a⁺+ω_a⁻) for a = x, y.

The first-order velocities are taken as given: −λ(Ty·y, Tx·x, 0) for the interacting system and −λTs(y, x, 0) for the Kohn–Sham system. Here Tx = A1·Sa+(1−A1)·Sb, Ty = A2·Sa+(1−A2)·Sb, and Ts averages Tx and Ty with weights sx² and sy².

The unperturbed Gaussian density has standard deviations sx, sy along the coordinates x, y; ng is this density divided by its value at (0,0,z). Finally, gx and gy are closed forms for the components of the interacting minus Kohn–Sham current, divided by λ and by that value.
-/

open Real

namespace DifferenceBetweenTheInteractingAndKohn

/-- For the given velocities, the x component of the scaled interacting current minus the scaled Kohn–Sham current, −ng·Ty·y + ng·Ts·y, equals gx = ng·(A1−A2)·(Sa−Sb)·sx²·y/(sx²+sy²). -/
theorem current_difference_x_component (x y sx sy Sa Sb A1 A2 Tx Ty Ts ng gx : ℝ) (hsx : 0 < sx) (hsy : 0 < sy)
    (eTx : Tx = A1 * Sa + (1 - A1) * Sb) (eTy : Ty = A2 * Sa + (1 - A2) * Sb)
    (eTs : Ts = (sx ^ 2 * Tx + sy ^ 2 * Ty) / (sx ^ 2 + sy ^ 2))
    (eng : ng = exp ((-x ^ 2) / (2 * sx ^ 2) - y ^ 2 / (2 * sy ^ 2)))
    (egx : gx = ng * (A1 - A2) * (Sa - Sb) * sx ^ 2 * y / (sx ^ 2 + sy ^ 2)) :
    (-ng) * Ty * y + ng * Ts * y = gx := by
  subst egx eng eTs eTy eTx
  field_simp
  ring

/-- For the given velocities, the y component of the scaled interacting current minus the scaled Kohn–Sham current, −ng·Tx·x + ng·Ts·x, equals gy = −ng·(A1−A2)·(Sa−Sb)·sy²·x/(sx²+sy²). -/
theorem current_difference_y_component (x y sx sy Sa Sb A1 A2 Tx Ty Ts ng gy : ℝ) (hsx : 0 < sx) (hsy : 0 < sy)
    (eTx : Tx = A1 * Sa + (1 - A1) * Sb) (eTy : Ty = A2 * Sa + (1 - A2) * Sb)
    (eTs : Ts = (sx ^ 2 * Tx + sy ^ 2 * Ty) / (sx ^ 2 + sy ^ 2))
    (eng : ng = exp ((-x ^ 2) / (2 * sx ^ 2) - y ^ 2 / (2 * sy ^ 2)))
    (egy : gy = (-ng) * (A1 - A2) * (Sa - Sb) * sy ^ 2 * x / (sx ^ 2 + sy ^ 2)) :
    (-ng) * Tx * x + ng * Ts * x = gy := by
  subst egy eng eTs eTy eTx
  field_simp
  ring

end DifferenceBetweenTheInteractingAndKohn
